# The two-qubit singlet: determinant identity and spin correlation $-a\cdot b$

Let $s=(e_{01}-e_{10})/\sqrt2$ be the singlet in $\mathbb C^2\otimes\mathbb C^2$, where $e_{ij}=e_i\otimes e_j$ with $i,j\in\{0,1\}$ is the product basis. For every complex $2\times2$ matrix $M$ and all real vectors $a=(a_0,a_1,a_2)$, $b=(b_0,b_1,b_2)$,

$$(M\otimes M)\,s=\det(M)\,s,\qquad \langle s,(a\cdot\sigma\otimes b\cdot\sigma)\,s\rangle=-\,a\cdot b,$$

where $a\cdot\sigma=a_0\sigma_x+a_1\sigma_y+a_2\sigma_z$ is built from the Pauli matrices and $\langle\cdot,\cdot\rangle$ is antilinear in its first argument. The singlet is the spin factor of a two-electron closed-shell state, and for unit vectors at an angle $\theta$ the second identity is the correlation $-\cos\theta$ of a Bell-type spin experiment, in a model with exactly two spin-½ particles, one pure state and no spatial degrees of freedom.

## Derivation

Write $\kappa=1/\sqrt2$, a real number with $\kappa^2=\tfrac12$, and $\mathrm i$ for the imaginary unit. The components of $s$ are $s_{00}=0$, $s_{01}=\kappa$, $s_{10}=-\kappa$, $s_{11}=0$, so $\langle s,s\rangle=2\kappa^2=1$. For $2\times2$ matrices $A$ and $B$ the tensor product has entries $(A\otimes B)_{(i,j),(k,l)}=A_{ik}B_{jl}$. Only two terms of the sum over $k,l$ survive on $s$:

$$\big((A\otimes B)s\big)_{ij}=\sum_{k,l}A_{ik}B_{jl}\,s_{kl}=\kappa\,(A_{i0}B_{j1}-A_{i1}B_{j0}).\tag{1}$$

Put $A=B=M$. For $i=j$ the bracket is $M_{i0}M_{i1}-M_{i1}M_{i0}=0$. For $(i,j)=(0,1)$ it is $M_{00}M_{11}-M_{01}M_{10}=\det M$, and for $(1,0)$ it is $-\det M$. The components $0,\ \kappa\det M,\ -\kappa\det M,\ 0$ are those of $\det(M)\,s$.

Apply (1) to $A\otimes1$ and $1\otimes A$, with $1$ the unit matrix, and add. In the order $00,01,10,11$ the brackets are $-A_{01}+A_{01}$, $A_{00}+A_{11}$, $-A_{11}-A_{00}$ and $A_{10}-A_{10}$, so

$$(A\otimes1+1\otimes A)\,s=\operatorname{tr}(A)\,s.\tag{2}$$

For a Pauli matrix the trace is zero, and (2) says that each component of the total spin annihilates $s$.

For $U\in SU(2)$ the determinant is $1$, so $U\otimes U$ fixes every multiple of $s$. Conversely, let $\psi$ be a two-qubit vector with components $\psi_{ij}$ that is fixed by all such $U\otimes U$. Two group elements suffice. With $U=\mathrm i\sigma_z=\operatorname{diag}(\mathrm i,-\mathrm i)$ the components $\psi_{00}$ and $\psi_{11}$ are multiplied by $\mathrm i^2=-1$ and $(-\mathrm i)^2=-1$, so both vanish. With $U=\mathrm i\sigma_y$, whose non-zero entries are $U_{01}=1$ and $U_{10}=-1$, the $01$ component of $(U\otimes U)\psi$ is $U_{01}U_{10}\psi_{10}=-\psi_{10}$, so $\psi_{01}=-\psi_{10}$. Hence $\psi=c\,s$ with $c=\sqrt2\,\psi_{01}=2\kappa\,\psi_{01}$.

Now contract (1) with $s$. The components of $s$ are real, so the result is $\kappa$ times the $01$ component minus $\kappa$ times the $10$ component:

$$\langle s,(A\otimes B)s\rangle=\tfrac12\,(A_{00}B_{11}-A_{01}B_{10}-A_{10}B_{01}+A_{11}B_{00}).$$

In $\operatorname{tr}A\operatorname{tr}B=(A_{00}+A_{11})(B_{00}+B_{11})$ and $\operatorname{tr}AB=A_{00}B_{00}+A_{01}B_{10}+A_{10}B_{01}+A_{11}B_{11}$ the terms $A_{00}B_{00}$ and $A_{11}B_{11}$ are common, and the difference is the bracket above:

$$\langle s,(A\otimes B)s\rangle=\tfrac12\,(\operatorname{tr}A\operatorname{tr}B-\operatorname{tr}AB).\tag{3}$$

Written out in entries, the matrix $a\cdot\sigma$ (for a unit vector $a$, the spin component along $a$ in units of $\hbar/2$) is

$$a\cdot\sigma=\begin{pmatrix}a_2&a_0-\mathrm ia_1\\a_0+\mathrm ia_1&-a_2\end{pmatrix}.$$

It is traceless, and

$$\operatorname{tr}(a\cdot\sigma\;b\cdot\sigma)=2a_2b_2+(a_0-\mathrm ia_1)(b_0+\mathrm ib_1)+(a_0+\mathrm ia_1)(b_0-\mathrm ib_1)=2a_2b_2+2a_0b_0-2\mathrm i^2a_1b_1=2\,a\cdot b.$$

Equation (3) gives $\tfrac12(0-2\,a\cdot b)=-a\cdot b$.

Finally set $P(a)=\tfrac12(1+a\cdot\sigma)$. Then $\operatorname{tr}P(a)=1$ and $\operatorname{tr}P(a)P(b)=\tfrac14(2+2\,a\cdot b)$, so by (3)

$$\langle s,(P(a)\otimes P(b))s\rangle=\tfrac12\Big(1-\tfrac12(1+a\cdot b)\Big)=\tfrac14(1-a\cdot b).\tag{4}$$

The matrix $P(a)$ is Hermitian because $a$ is real. The diagonal entries of $(a\cdot\sigma)^2$ are $a_2^2+(a_0-\mathrm ia_1)(a_0+\mathrm ia_1)=a\cdot a$ and the off-diagonal ones cancel, so $(a\cdot\sigma)^2=1$ when $a\cdot a=1$. Then $(a\cdot\sigma)P(a)=\tfrac12(a\cdot\sigma+1)=P(a)$, and $P(a)^2=\tfrac12\big(P(a)+(a\cdot\sigma)P(a)\big)=P(a)$.

## Formal development

```lean
import Mathlib

open Matrix
open scoped Kronecker

namespace SingletCorrelations

noncomputable section
```

The scoped notation `⊗ₖ` is the Kronecker product of matrices, `*ᵥ` applies a matrix to a vector, and `⬝ᵥ` is the sum of products of components.

```lean
/-- Operators on one qubit: complex 2 by 2 matrices. -/
abbrev Op := Matrix (Fin 2) (Fin 2) ℂ

/-- Two-qubit state vectors, indexed by a pair of bits. -/
abbrev State := Fin 2 × Fin 2 → ℂ
```

A one-qubit operator is any complex $2\times2$ matrix, with no Hermiticity or unitarity built in. A two-qubit vector is the array $\psi_{ij}$, written `ψ (i, j)`, with the first index for the first qubit. The tensor product space is thus taken in coordinates, in a fixed basis, and elements of `State` need not be normalised.

```lean
/-- The normalisation constant `1/√2`. -/
def invSqrtTwo : ℂ := ((Real.sqrt 2 : ℝ) : ℂ)⁻¹

/-- The product basis vector `e_{ij}`. -/
def ket (i j : Fin 2) : State := fun p => if p.1 = i ∧ p.2 = j then 1 else 0

/-- The singlet `(e01 - e10)/√2`. -/
def singlet : State := invSqrtTwo • (ket 0 1 - ket 1 0)
```

These are $\kappa$, viewed as a complex number, the basis vectors $e_{ij}$, and $s$ with its overall phase fixed by $s_{01}>0$.

```lean
/-- The number `⟨ψ, A ψ⟩` for a two-qubit vector `ψ` and operator `A`, antilinear in the left `ψ` and not divided by `⟨ψ, ψ⟩`. -/
def expect (ψ : State) (A : Matrix (Fin 2 × Fin 2) (Fin 2 × Fin 2) ℂ) : ℂ :=
  star ψ ⬝ᵥ (A *ᵥ ψ)
```

Mathlib's `⬝ᵥ` is bilinear, so the complex conjugation of the bra is supplied by `star ψ`. The definition does not divide by $\langle\psi,\psi\rangle$, and it is an expectation value in the physical sense when $\psi$ has unit norm. Its value is a complex number for an arbitrary operator.

```lean
/-- The Pauli matrix `σ_x`. -/
def sigmaX : Op := !![0, 1; 1, 0]

/-- The Pauli matrix `σ_y`. -/
def sigmaY : Op := !![0, -Complex.I; Complex.I, 0]

/-- The Pauli matrix `σ_z`. -/
def sigmaZ : Op := !![1, 0; 0, -1]

/-- The matrix `a·σ = a_x σ_x + a_y σ_y + a_z σ_z` for a real three-vector `a` of any length. -/
def sigmaDot (a : Fin 3 → ℝ) : Op :=
  (a 0 : ℂ) • sigmaX + (a 1 : ℂ) • sigmaY + (a 2 : ℂ) • sigmaZ

/-- The operator `(1 + a·σ)/2`. -/
def spinProj (a : Fin 3 → ℝ) : Op := (1 / 2 : ℂ) • (1 + sigmaDot a)
```

The Pauli matrices have their usual form in the basis where $e_0$ has $\sigma_z=+1$, and for a unit vector $a$ the matrix $a\cdot\sigma$ is the spin component along $a$ in units of $\hbar/2$; for a non-zero $a$ of another length it is that component multiplied by $|a|$. The entries `a 0`, `a 1`, `a 2` are the $x$, $y$, $z$ components of a real vector of any length. `spinProj a` is $P(a)$, defined for every $a$ whether or not it is a projector.

```lean
/-- The matrix `i σ_z`. -/
def flipZ : Op := !![Complex.I, 0; 0, -Complex.I]

/-- The matrix `i σ_y`. -/
def flipY : Op := !![0, 1; -1, 0]
```

These two matrices, $\mathrm i\sigma_z$ and $\mathrm i\sigma_y$, are entered by their entries. The converse uses nothing about them except those entries and their membership of $SU(2)$.

```lean
/-- The constant `1/√2` is real and squares to one half. -/
theorem invSqrtTwo_spec :
    star invSqrtTwo = invSqrtTwo ∧ invSqrtTwo * invSqrtTwo = 1 / 2 := by
  constructor
  · simp [invSqrtTwo]
  · rw [invSqrtTwo, ← mul_inv, ← Complex.ofReal_mul,
      Real.mul_self_sqrt (show (0 : ℝ) ≤ 2 by norm_num)]
    norm_num

/-- The four components of the singlet are `0, 1/√2, -1/√2, 0`. -/
theorem singlet_apply :
    singlet (0, 0) = 0 ∧ singlet (0, 1) = invSqrtTwo ∧
      singlet (1, 0) = -invSqrtTwo ∧ singlet (1, 1) = 0 := by
  refine ⟨?_, ?_, ?_, ?_⟩ <;> simp [singlet, ket]
```

The two lemmas hold everything that later proofs need about $\kappa$ and $s$: $\bar\kappa=\kappa$, $\kappa^2=\tfrac12$, and the four components. From here on $\kappa$ is handled as a symbol with these two properties.

```lean
/-- The singlet has unit norm. -/
theorem singlet_normalised : star singlet ⬝ᵥ singlet = 1 := by
  obtain ⟨h00, h01, h10, h11⟩ := singlet_apply
  obtain ⟨hs, hc⟩ := invSqrtTwo_spec
  simp only [dotProduct, Fintype.sum_prod_type, Fin.sum_univ_two, Pi.star_apply,
    h00, h01, h10, h11, star_zero, star_neg, hs]
  linear_combination 2 * hc
```

The sum over pairs is expanded by `Fintype.sum_prod_type` and `Fin.sum_univ_two` into four terms, two of them zero. What remains is $\kappa\kappa+(-\kappa)(-\kappa)=1$, which is twice the relation `hc`, that is $\kappa^2=\tfrac12$.

```lean
/-- The `(i, j)` component of `(A ⊗ B) s` is `(A_{i0} B_{j1} - A_{i1} B_{j0})/√2`. -/
theorem kron_mulVec_singlet (A B : Op) (i j : Fin 2) :
    ((A ⊗ₖ B) *ᵥ singlet) (i, j) = invSqrtTwo * (A i 0 * B j 1 - A i 1 * B j 0) := by
  obtain ⟨h00, h01, h10, h11⟩ := singlet_apply
  simp only [Matrix.mulVec, dotProduct, Fintype.sum_prod_type, Fin.sum_univ_two,
    Matrix.kroneckerMap_apply, h00, h01, h10, h11]
  ring
```

This is (1) for arbitrary `A`, `B`, `i`, `j`. The rewrite `Matrix.kroneckerMap_apply` turns an entry of the product into $A_{ik}B_{jl}$, the components of $s$ are inserted, and `ring` collects the two surviving terms.

```lean
/-- The same matrix `M` acting on both qubits multiplies the singlet by `det M`. -/
theorem kron_self_singlet (M : Op) : (M ⊗ₖ M) *ᵥ singlet = M.det • singlet := by
  obtain ⟨h00, h01, h10, h11⟩ := singlet_apply
  -- the antisymmetric form of rows i and j of M is 0 or ± det M
  have h : ∀ i j : Fin 2, ((M ⊗ₖ M) *ᵥ singlet) (i, j) = (M.det • singlet) (i, j) := by
    simp only [Fin.forall_fin_two, kron_mulVec_singlet, Pi.smul_apply, smul_eq_mul,
      Matrix.det_fin_two, h00, h01, h10, h11]
    refine ⟨⟨?_, ?_⟩, ?_, ?_⟩ <;> ring
  funext p
  exact h p.1 p.2
```

The theorem is the first claim, for every `M : Op` with no hypothesis. It is an equality of vectors, not of rays. A singular $M$ is included, and $M\otimes M$ then sends $s$ to zero. In the proof `Fin.forall_fin_two` splits the statement over $i,j$ into the four components in the order $00,01,10,11$, `Matrix.det_fin_two` writes out the determinant, and each case is a polynomial identity, as in the derivation.

```lean
/-- The operator `A ⊗ 1 + 1 ⊗ A` multiplies the singlet by `tr A`. -/
theorem kron_sum_singlet (A : Op) :
    (A ⊗ₖ (1 : Op) + (1 : Op) ⊗ₖ A) *ᵥ singlet = A.trace • singlet := by
  obtain ⟨h00, h01, h10, h11⟩ := singlet_apply
  have o01 : (1 : Op) 0 1 = 0 := Matrix.one_apply_ne (by decide)
  have o10 : (1 : Op) 1 0 = 0 := Matrix.one_apply_ne (by decide)
  have h : ∀ i j : Fin 2, ((A ⊗ₖ (1 : Op) + (1 : Op) ⊗ₖ A) *ᵥ singlet) (i, j)
      = (A.trace • singlet) (i, j) := by
    simp only [Fin.forall_fin_two, Matrix.add_mulVec, Pi.add_apply, kron_mulVec_singlet,
      Pi.smul_apply, smul_eq_mul, Matrix.trace_fin_two, h00, h01, h10, h11,
      Matrix.one_apply_eq, o01, o10]
    refine ⟨⟨?_, ?_⟩, ?_, ?_⟩ <;> ring
  funext p
  exact h p.1 p.2
```

Equation (2) is proved in the same way, directly from (1), with `o01` and `o10` giving the off-diagonal zeros of the unit matrix.

```lean
/-- A two-qubit vector is fixed by `U ⊗ U` for every `U` in SU(2) exactly when it is a
multiple of the singlet. -/
theorem invariant_iff_smul_singlet (ψ : State) :
    (∀ U ∈ Matrix.specialUnitaryGroup (Fin 2) ℂ, (U ⊗ₖ U) *ᵥ ψ = ψ) ↔
      ∃ c : ℂ, ψ = c • singlet := by
  constructor
  · intro h
    obtain ⟨h00, h01, h10, h11⟩ := singlet_apply
    obtain ⟨_, hc⟩ := invSqrtTwo_spec
    have hZ : flipZ ∈ Matrix.specialUnitaryGroup (Fin 2) ℂ := by
      rw [Matrix.mem_specialUnitaryGroup_iff, Matrix.mem_unitaryGroup_iff]
      constructor
      · ext i j
        fin_cases i <;> fin_cases j <;>
          simp [flipZ, Matrix.mul_apply, Fin.sum_univ_two, Matrix.star_apply]
      · simp [flipZ, Matrix.det_fin_two]
    have hY : flipY ∈ Matrix.specialUnitaryGroup (Fin 2) ℂ := by
      rw [Matrix.mem_specialUnitaryGroup_iff, Matrix.mem_unitaryGroup_iff]
      constructor
      · ext i j
        fin_cases i <;> fin_cases j <;>
          simp [flipY, Matrix.mul_apply, Fin.sum_univ_two, Matrix.star_apply]
      · simp [flipY, Matrix.det_fin_two]
    -- i σ_z on both qubits reverses the sign of the 00 and 11 components
    have k00 : ((flipZ ⊗ₖ flipZ) *ᵥ ψ) (0, 0) = -ψ (0, 0) := by
      simp [flipZ, Matrix.mulVec, dotProduct, Fintype.sum_prod_type, Fin.sum_univ_two]
    have k11 : ((flipZ ⊗ₖ flipZ) *ᵥ ψ) (1, 1) = -ψ (1, 1) := by
      simp [flipZ, Matrix.mulVec, dotProduct, Fintype.sum_prod_type, Fin.sum_univ_two]
    -- i σ_y on both qubits exchanges 01 and 10 with a sign
    have k01 : ((flipY ⊗ₖ flipY) *ᵥ ψ) (0, 1) = -ψ (1, 0) := by
      simp [flipY, Matrix.mulVec, dotProduct, Fintype.sum_prod_type, Fin.sum_univ_two]
    rw [h _ hZ] at k00 k11
    rw [h _ hY] at k01
    refine ⟨2 * invSqrtTwo * ψ (0, 1), ?_⟩
    have hall : ∀ i j : Fin 2,
        ψ (i, j) = ((2 * invSqrtTwo * ψ (0, 1)) • singlet) (i, j) := by
      simp only [Fin.forall_fin_two, Pi.smul_apply, smul_eq_mul, h00, h01, h10, h11]
      refine ⟨⟨?_, ?_⟩, ?_, ?_⟩
      · linear_combination (1 / 2 : ℂ) * k00
      · linear_combination (-2 * ψ (0, 1)) * hc
      · linear_combination k01 + (2 * ψ (0, 1)) * hc
      · linear_combination (1 / 2 : ℂ) * k11
    funext p
    exact hall p.1 p.2
  · rintro ⟨c, rfl⟩ U hU
    have hdet : U.det = 1 := (Matrix.mem_specialUnitaryGroup_iff.mp hU).2
    rw [Matrix.mulVec_smul, kron_self_singlet, hdet, one_smul]
```

The statement reads: for any vector $\psi$, being fixed by $U\otimes U$ for every $U$ in `Matrix.specialUnitaryGroup (Fin 2) ℂ` is equivalent to $\psi=c\,s$ for some complex $c$, where $c=0$ is allowed. The group is taken as unitary matrices of determinant one, and its relation to rotations of $\mathbb R^3$ is not formalised. In the forward direction `hZ` and `hY` check unitarity entry by entry, and the determinant. The identities `k00`, `k11` and `k01` compute single components of the transformed vector for arbitrary $\psi$; rewriting with the invariance hypothesis turns them into $\psi_{00}=-\psi_{00}$, $\psi_{11}=-\psi_{11}$ and $\psi_{01}=-\psi_{10}$. The witness `2 * invSqrtTwo * ψ (0, 1)` is the $c$ found above, and the four components are closed with these relations and $\kappa^2=\tfrac12$. The reverse direction pulls out the scalar and applies `kron_self_singlet` with $\det U=1$.

An easy mistake is to state the equivalence for all unitary $U$, on the ground that a phase does not change the state. The matrix $U=\mathrm i\,1$ is unitary and $U\otimes U=-1$, so the only vector fixed by the whole of $U(2)$ acting this way is zero, and the equivalence would fail at $\psi=s$. Invariance under $U(2)$ holds for the ray through $s$, with the phase $\det U$.

```lean
/-- The singlet expectation of a product operator is `(tr A tr B - tr AB)/2`. -/
theorem expect_singlet_kron (A B : Op) :
    expect singlet (A ⊗ₖ B) = (A.trace * B.trace - (A * B).trace) / 2 := by
  obtain ⟨h00, h01, h10, h11⟩ := singlet_apply
  obtain ⟨hs, hc⟩ := invSqrtTwo_spec
  simp only [expect, dotProduct, Fintype.sum_prod_type, Fin.sum_univ_two,
    kron_mulVec_singlet, Pi.star_apply, h00, h01, h10, h11, star_zero, star_neg, hs,
    Matrix.trace_fin_two, Matrix.mul_apply]
  linear_combination (A 0 0 * B 1 1 - A 0 1 * B 1 0 - A 1 0 * B 0 1 + A 1 1 * B 0 0) * hc
```

This is (3) for arbitrary matrices. After expansion both sides are polynomials in the entries, with $\kappa^2$ on the left where the right has $\tfrac12$. The coefficient handed to `linear_combination` is the bracket $A_{00}B_{11}-A_{01}B_{10}-A_{10}B_{01}+A_{11}B_{00}$ of the derivation.

```lean
/-- The matrix entries of `a·σ` are `a_z, a_x - i a_y, a_x + i a_y, -a_z`. -/
theorem sigmaDot_apply (a : Fin 3 → ℝ) :
    sigmaDot a 0 0 = (a 2 : ℂ) ∧ sigmaDot a 0 1 = (a 0 : ℂ) - (a 1 : ℂ) * Complex.I ∧
      sigmaDot a 1 0 = (a 0 : ℂ) + (a 1 : ℂ) * Complex.I ∧ sigmaDot a 1 1 = -(a 2 : ℂ) := by
  refine ⟨?_, ?_, ?_, ?_⟩ <;> simp [sigmaDot, sigmaX, sigmaY, sigmaZ]
  ring

/-- The spin correlation in the singlet: `⟨s, (a·σ ⊗ b·σ) s⟩ = -a·b` for all real
three-vectors `a` and `b`. -/
theorem singlet_correlation (a b : Fin 3 → ℝ) :
    expect singlet (sigmaDot a ⊗ₖ sigmaDot b) = -((a ⬝ᵥ b : ℝ) : ℂ) := by
  obtain ⟨a00, a01, a10, a11⟩ := sigmaDot_apply a
  obtain ⟨b00, b01, b10, b11⟩ := sigmaDot_apply b
  rw [expect_singlet_kron]
  -- the traces of a·σ and b·σ vanish and the trace of their product is 2 a·b
  simp only [Matrix.trace_fin_two, Matrix.mul_apply, Fin.sum_univ_two, dotProduct,
    Fin.sum_univ_three, a00, a01, a10, a11, b00, b01, b10, b11]
  push_cast
  linear_combination ((a 1 : ℂ) * (b 1 : ℂ)) * Complex.I_sq
```

The lemma records the matrix of $a\cdot\sigma$, and the theorem is the second claim. The dot product `a ⬝ᵥ b` is formed in $\mathbb R$ and then cast to $\mathbb C$, so the statement includes that the expectation is real. No length condition is placed on $a$ or $b$. The proof rewrites with (3), inserts the entries, and moves the cast inward with `push_cast`.

The last line shows a technique worth reusing. `linear_combination e * h` closes a goal $L=R$ by checking with `ring` that $L-R$ equals $e$ times the difference of the two sides of the equation `h`. This brings in relations that are not identities of commutative rings, such as $\mathrm i^2=-1$ (`Complex.I_sq`) or $\kappa^2=\tfrac12$. The coefficient is found by subtracting: here $L=-a_0b_0-a_2b_2+\mathrm i^2a_1b_1$ and $R=-a_0b_0-a_1b_1-a_2b_2$, so $L-R=a_1b_1(\mathrm i^2+1)$ and $e=a_1b_1$.

```lean
/-- For a unit vector `a`, the operator `P = (1 + a·σ)/2` is Hermitian and idempotent and
satisfies `(a·σ) P = P`. -/
theorem spinProj_spec (a : Fin 3 → ℝ) (ha : a ⬝ᵥ a = 1) :
    (spinProj a).IsHermitian ∧ spinProj a * spinProj a = spinProj a ∧
      sigmaDot a * spinProj a = spinProj a := by
  obtain ⟨a00, a01, a10, a11⟩ := sigmaDot_apply a
  have o01 : (1 : Op) 0 1 = 0 := Matrix.one_apply_ne (by decide)
  have o10 : (1 : Op) 1 0 = 0 := Matrix.one_apply_ne (by decide)
  simp only [dotProduct, Fin.sum_univ_three] at ha
  have hn : (a 0 : ℂ) * (a 0 : ℂ) + (a 1 : ℂ) * (a 1 : ℂ) + (a 2 : ℂ) * (a 2 : ℂ) = 1 := by
    exact_mod_cast ha
  -- (a·σ)² = 1 for a unit vector
  have hent : ∀ i j : Fin 2, (sigmaDot a * sigmaDot a) i j = (1 : Op) i j := by
    simp only [Fin.forall_fin_two, Matrix.mul_apply, Fin.sum_univ_two, a00, a01, a10, a11,
      Matrix.one_apply_eq, o01, o10]
    refine ⟨⟨?_, ?_⟩, ?_, ?_⟩
    · linear_combination hn - ((a 1 : ℂ) * (a 1 : ℂ)) * Complex.I_sq
    · ring
    · ring
    · linear_combination hn - ((a 1 : ℂ) * (a 1 : ℂ)) * Complex.I_sq
  have hsq : sigmaDot a * sigmaDot a = 1 := Matrix.ext hent
  have hP : sigmaDot a * spinProj a = spinProj a := by
    rw [spinProj, Matrix.mul_smul, Matrix.mul_add, Matrix.mul_one, hsq,
      add_comm (sigmaDot a) 1]
  refine ⟨?_, ?_, hP⟩
  · apply Matrix.IsHermitian.ext
    simp only [Fin.forall_fin_two, spinProj, Matrix.smul_apply, Matrix.add_apply,
      smul_eq_mul, a00, a01, a10, a11, Matrix.one_apply_eq, o01, o10]
    refine ⟨⟨?_, ?_⟩, ?_, ?_⟩ <;> simp [sub_eq_add_neg]
  · calc spinProj a * spinProj a
        = ((1 / 2 : ℂ) • (1 + sigmaDot a)) * spinProj a := rfl
      _ = (1 / 2 : ℂ) • (spinProj a + sigmaDot a * spinProj a) := by
        rw [Matrix.smul_mul, Matrix.add_mul, Matrix.one_mul]
      _ = spinProj a := by
        rw [hP]
        module
```

Under the hypothesis `ha`, that $a\cdot a=1$, the matrix $P(a)$ is Hermitian and idempotent, and $(a\cdot\sigma)P(a)=P(a)$ places its range inside the $+1$ eigenspace of $a\cdot\sigma$. That the range is one-dimensional is not part of the statement. The proof casts the unit condition to $\mathbb C$ as `hn`, obtains $(a\cdot\sigma)^2=1$ entrywise as `hent` and `hsq`, and derives `hP` by matrix algebra. Hermiticity is checked on the four entries, and the `calc` block is the line $P^2=\tfrac12(P+(a\cdot\sigma)P)=P$.

Without `ha` idempotence fails. For $a=(0,0,2)$ one has $P(a)=\operatorname{diag}(\tfrac32,-\tfrac12)$ and $P(a)^2=\operatorname{diag}(\tfrac94,\tfrac14)$.

```lean
/-- The singlet expectation of `(1 + a·σ)/2 ⊗ (1 + b·σ)/2` is `(1 - a·b)/4`. -/
theorem singlet_joint_expectation (a b : Fin 3 → ℝ) :
    expect singlet (spinProj a ⊗ₖ spinProj b) = (1 - ((a ⬝ᵥ b : ℝ) : ℂ)) / 4 := by
  obtain ⟨a00, a01, a10, a11⟩ := sigmaDot_apply a
  obtain ⟨b00, b01, b10, b11⟩ := sigmaDot_apply b
  have o01 : (1 : Op) 0 1 = 0 := Matrix.one_apply_ne (by decide)
  have o10 : (1 : Op) 1 0 = 0 := Matrix.one_apply_ne (by decide)
  rw [expect_singlet_kron]
  simp only [spinProj, Matrix.trace_fin_two, Matrix.mul_apply, Fin.sum_univ_two,
    Matrix.smul_apply, Matrix.add_apply, smul_eq_mul, Matrix.one_apply_eq, o01, o10,
    dotProduct, Fin.sum_univ_three, a00, a01, a10, a11, b00, b01, b10, b11]
  push_cast
  linear_combination ((1 / 4 : ℂ) * (a 1 : ℂ) * (b 1 : ℂ)) * Complex.I_sq

end

end SingletCorrelations
```

Equation (4) holds for all real $a$ and $b$. The proof repeats the pattern of `singlet_correlation`, and the two factors $\tfrac12$ in $P(a)$ and $P(b)$ change the coefficient to $\tfrac14a_1b_1$. For unit vectors the Born rule reads the value as the probability that both spins are found along $+a$ and $+b$ respectively, which is $0$ for $b=a$ and $\tfrac12$ for $b=-a$. That reading is a physical postulate added to the algebra, and it needs unit length: at $a=b=(0,0,2)$ the formula returns $-\tfrac34$.

```lean
#print axioms SingletCorrelations.invariant_iff_smul_singlet
#print axioms SingletCorrelations.singlet_correlation
#print axioms SingletCorrelations.spinProj_spec
#print axioms SingletCorrelations.singlet_joint_expectation
```

```
'SingletCorrelations.invariant_iff_smul_singlet' depends on axioms: [propext, Classical.choice, Quot.sound]
'SingletCorrelations.singlet_correlation' depends on axioms: [propext, Classical.choice, Quot.sound]
'SingletCorrelations.spinProj_spec' depends on axioms: [propext, Classical.choice, Quot.sound]
'SingletCorrelations.singlet_joint_expectation' depends on axioms: [propext, Classical.choice, Quot.sound]
```

## A neighbouring state

The same argument applies to the triplet state $t=(e_{01}+e_{10})/\sqrt2$. The minus sign in (1) becomes a plus, the contraction becomes $\tfrac12(A_{00}B_{11}+A_{01}B_{10}+A_{10}B_{01}+A_{11}B_{00})$, and the entries of $a\cdot\sigma$ and $b\cdot\sigma$ give

$$\langle t,(a\cdot\sigma\otimes b\cdot\sigma)\,t\rangle=a_0b_0+a_1b_1-a_2b_2.$$

This expression singles out the $z$ axis, whereas $-a\cdot b$ depends on the lengths and the relative angle alone. The triplet formula, like the counter-examples with $U=\mathrm i\,1$ and $a=(0,0,2)$, was worked out on paper and has not been through the Lean kernel.
